import Mathlib

/-!
# Energy per useful operation in a core that repairs its timing errors

A processor core at fixed clock frequency repairs its timing errors. Each executed operation costs energy CV² (capacitance C, supply voltage V). Exposed operations fail independently with probability p ∝ exp(−V/v), where v is the constant onset width. A failure starts a recovery of r operations. With N the mean number of executed operations per useful one, the energy per useful operation is E = CV²N. In the theorems xs = V/v and ys = rp; E is stationary where ys·d(ln N)/d(ys) = 2/xs. If recovery operations never fail (protected recovery), N = 1 + ys and the stationary point has ys = 2/(xs − 2). If they also fail with probability p, N = 1 + ys + kk·ys² to second order, where kk is the number of extra operations caused by one failure inside a recovery, averaged over its position and divided by r.
-/

open Real

namespace EnergyPerUsefulOperationInA

/-- For a scaled supply xs > 0 with xs ≠ 2, inserting the stationary value ys = 2/(xs − 2) into the scaled energy E/(Cv²) = xs²(1 + ys) of protected recovery gives xs³/(xs − 2). -/
theorem protected_energy_at_stationary_point (xs : ℝ) (hxs : 0 < xs) (hne : xs - 2 ≠ 0) :
    xs ^ 2 * (1 + 2 / (xs - 2)) = xs ^ 3 / (xs - 2) := by
  field_simp
  ring

/-- For the second-order operation count N = 1 + ys + kk·ys² of recoveries that can fail, with ys > 0 and kk > 0, the logarithmic slope ys·d(ln N)/d(ys) equals ys(1 + 2·kk·ys)/(1 + ys + kk·ys²). -/
theorem log_slope_of_second_order_operation_count (ys kk : ℝ) (hys : 0 < ys) (hkk : 0 < kk) :
    ys * deriv (fun ys ↦ log (1 + ys + kk * ys ^ 2)) ys = ys * (1 + 2 * kk * ys) / (1 + ys + kk * ys ^ 2) := by
  have hder : HasDerivAt (fun ys ↦ log (1 + ys + kk * ys ^ 2)) _ ys :=
    (((hasDerivAt_id' _).const_add 1).fun_add (((hasDerivAt_id' _).fun_pow 2).const_mul kk)).log (by positivity)
  rw [hder.deriv]
  ring

end EnergyPerUsefulOperationInA
